import Mathlib

/-!
# Lorentzian resonance at the Fermi level: two algebraic steps for the midpoint estimate

For fermions in equilibrium at temperature T (ħ = 1, β = 1/(k_B T)), the midpoint estimate −(β/π)G(β/2), with G the imaginary-time Green function, is the average of the spectral function over energy ω with the window w(ω) = β/(2π cosh(βω/2)). For a Lorentzian resonance of half width Γ at the Fermi level ω = 0, the ratio of this average to the peak height is Q = ∫ dω w(ω)/(1 + ω²/Γ²). With the reduced temperature x = πk_B T/Γ > 0, it has the series Q = 2 Σ (−1)ⁿ/(1 + (2n+1)x), summed over n ≥ 0.

In the first theorem, y is a positive real number standing for the index m that labels the pair of terms n = 2m and n = 2m+1. In the second, y is the squared reduced energy ω²/Γ², taken positive.
-/

open Real

namespace LorentzianResonanceAtTheFermiLevel

/-- For x > 0 and y > 0, the pair of terms 2/(1 + (4y+1)x) − 2/(1 + (4y+3)x) of the series for Q equals the difference of the reciprocals of y + 1/4 + 1/(4x) and y + 3/4 + 1/(4x), divided by 2x. -/
theorem paired_series_terms_eq_difference_of_shifted_reciprocals (x y : ℝ) (hx : 0 < x) (hy : 0 < y) :
    2 / (1 + (4 * y + 1) * x) - 2 / (1 + (4 * y + 3) * x) = (1 / (y + 1 / 4 + 1 / (4 * x)) - 1 / (y + 3 / 4 + 1 / (4 * x))) / (2 * x) := by
  field_simp
  ring

/-- For y = ω²/Γ² > 0, the Lorentzian line shape of unit height, 1/(1 + y), equals its two-term expansion 1 − y plus the remainder y²/(1 + y). -/
theorem lorentzian_eq_two_term_expansion_add_remainder (y : ℝ) (hy : 0 < y) :
    1 / (1 + y) = 1 - y + y ^ 2 / (1 + y) := by
  field_simp
  ring

end LorentzianResonanceAtTheFermiLevel
